import Mathlib

/-!
# Hopping, exchange and doping from a d-wave node in the t–J model

A doped Mott insulator is described by a d-wave state of the square-lattice t–J model in the Gutzwiller approximation. The excitation energy is taken to be E = √(ξ²+B²η²), where ξ = −Aγ−μ, γ = cos(kx)+cos(ky), η = cos(kx)−cos(ky), and μ fixes the doping. E vanishes at the node (k₀,k₀). Wave vectors are in inverse lattice spacings.

Here ts is the hopping t, Js the exchange J, ds the hole density δ; cs and Ds are the unprojected bond amplitudes χ (hopping) and Δ (pairing). The Gutzwiller factors are gts = 2δ/(1+δ) and gss = 4/(1+δ)². Stationarity gives A = 2·gts·t+¾·gss·Jχ (Asym, As) and B = ¾·gss·JΔ (Bsym, Bs). Further, kk is k₀, gg is γ, hh is η, rr is r=A/B, mm is m=2cos(k₀), and esym is e=E/B=√(r²(γ−m)²+η²). In slopes, x is the wave-vector displacement from the node; otherwise x, y are kx, ky.
-/

open Real

namespace HoppingExchangeAndDopingFromA

/-- The squared excitation energy at half filling, (3Jχ)²(γ² + η²), equals (3√2 Jχ)²(cos²kx + cos²ky). -/
theorem half_filling_excitation_energy_squared (x y Js cs : ℝ) (hx : 0 < x) (hy : 0 < y) (hJs : 0 < Js) (hcs : 0 < cs) :
    (3 * Js * cs) ^ 2 * ((cos x + cos y) ^ 2 + (cos x - cos y) ^ 2) = (3 * √2 * Js * cs) ^ 2 * ((cos x) ^ 2 + (cos y) ^ 2) := by
  field_simp
  rw [Real.sq_sqrt (by positivity)]
  ring

/-- Along the zone diagonal, kx = ky = k₀ + x/√2, the band term −Aγ has slope √2 A sin k₀ with respect to x at the node. -/
theorem band_slope_along_diagonal_at_node (kk As : ℝ) (hkk : 0 < kk) (hAs : 0 < As) :
    deriv (fun x ↦ (-As) * 2 * cos (kk + x / √2)) 0 = √2 * As * sin kk := by
  have hder : HasDerivAt (fun x ↦ (-As) * 2 * cos (kk + x / √2)) _ 0 :=
    (((hasDerivAt_id' _).div_const (√2)).const_add kk).cos.const_mul ((-As) * 2)
  rw [hder.deriv]
  grind

/-- Across the zone diagonal, kx = k₀ − x/√2 and ky = k₀ + x/√2, the gap term Bη has slope √2 B sin k₀ with respect to x at the node. -/
theorem gap_slope_across_diagonal_at_node (kk Bs : ℝ) (hkk : 0 < kk) (hBs : 0 < Bs) :
    deriv (fun x ↦ Bs * (cos (kk - x / √2) - cos (kk + x / √2))) 0 = √2 * Bs * sin kk := by
  have hder : HasDerivAt (fun x ↦ Bs * (cos (kk - x / √2) - cos (kk + x / √2))) _ 0 :=
    ((((hasDerivAt_id' _).div_const (√2)).const_sub kk).cos.fun_sub (((hasDerivAt_id' _).div_const (√2)).const_add kk).cos).const_mul Bs
  rw [hder.deriv]
  grind

/-- For positive J, δ and Δ, the relation B = ¾·gss·JΔ gives the exchange as J = B(1+δ)²/(3Δ). -/
theorem exchange_from_gap_coefficient (Js ds Ds gss Bsym : ℝ) (hJs : 0 < Js) (hds : 0 < ds) (hDs : 0 < Ds)
    (egss : gss = 4 / (1 + ds) ^ 2) (eBsym : Bsym = 3 / 4 * gss * Js * Ds) :
    Bsym * (1 + ds) ^ 2 / (3 * Ds) = Js := by
  subst eBsym egss
  field_simp

/-- For positive t, J, δ, χ and Δ, the expressions for A and B give J/t = 4δ(1+δ)/(3((A/B)Δ − χ)), where the denominator is assumed nonzero. -/
theorem exchange_to_hopping_ratio_from_band_and_gap_coefficients (ts Js ds cs Ds gss gts Asym Bsym : ℝ) (hts : 0 < ts) (hJs : 0 < Js) (hds : 0 < ds)
    (hcs : 0 < cs) (hDs : 0 < Ds) (hne : 3 * (Asym / Bsym * Ds - cs) ≠ 0)
    (egss : gss = 4 / (1 + ds) ^ 2) (egts : gts = 2 * ds / (1 + ds))
    (eAsym : Asym = 2 * gts * ts + 3 / 4 * gss * Js * cs)
    (eBsym : Bsym = 3 / 4 * gss * Js * Ds) :
    4 * ds * (1 + ds) / (3 * (Asym / Bsym * Ds - cs)) = Js / ts := by
  subst eBsym eAsym egts egss
  field_simp
  ring

/-- At fixed r, γ and η, all positive, and at positive m, the derivative of r(γ−m)/e with respect to m is −rη²/e³. The function differentiated is the integrand in the zone average for −δ. -/
theorem doping_integrand_derivative_in_m (rr gg hh mm esym : ℝ) (hrr : 0 < rr) (hgg : 0 < gg) (hhh : 0 < hh) (hmm : 0 < mm)
    (hne : √(rr ^ 2 * (gg - mm) ^ 2 + hh ^ 2) ≠ 0) (hne1 : esym ^ 3 ≠ 0)
    (eesym : esym = √(rr ^ 2 * (gg - mm) ^ 2 + hh ^ 2)) :
    deriv (fun mm ↦ rr * (gg - mm) / √(rr ^ 2 * (gg - mm) ^ 2 + hh ^ 2)) mm = (-rr) * hh ^ 2 / esym ^ 3 := by
  subst eesym
  have hder : HasDerivAt (fun mm ↦ rr * (gg - mm) / √(rr ^ 2 * (gg - mm) ^ 2 + hh ^ 2)) _ mm :=
    (((hasDerivAt_id' _).const_sub gg).const_mul rr).fun_div ((((((hasDerivAt_id' _).const_sub gg).fun_pow 2).const_mul (rr ^ 2)).add_const (hh ^ 2)).sqrt (by positivity)) hne
  rw [hder.deriv]
  field_simp
  rw [Real.sq_sqrt (by positivity)]
  ring

/-- At fixed r, γ and η, all positive, and at positive m, the derivative of η²/e with respect to m is r²(γ−m)η²/e³. The function differentiated is the integrand in the zone average for 2Δ. -/
theorem pairing_integrand_derivative_in_m (rr gg hh mm esym : ℝ) (hrr : 0 < rr) (hgg : 0 < gg) (hhh : 0 < hh) (hmm : 0 < mm)
    (hne : √(rr ^ 2 * (gg - mm) ^ 2 + hh ^ 2) ≠ 0) (hne1 : esym ^ 3 ≠ 0)
    (eesym : esym = √(rr ^ 2 * (gg - mm) ^ 2 + hh ^ 2)) :
    deriv (fun mm ↦ hh ^ 2 / √(rr ^ 2 * (gg - mm) ^ 2 + hh ^ 2)) mm = rr ^ 2 * (gg - mm) * hh ^ 2 / esym ^ 3 := by
  subst eesym
  have hder : HasDerivAt (fun mm ↦ hh ^ 2 / √(rr ^ 2 * (gg - mm) ^ 2 + hh ^ 2)) _ mm :=
    (hasDerivAt_const _ (hh ^ 2)).fun_div ((((((hasDerivAt_id' _).const_sub gg).fun_pow 2).const_mul (rr ^ 2)).add_const (hh ^ 2)).sqrt (by positivity)) hne
  rw [hder.deriv]
  ring

/-- For δ > 0, the logarithm of the Gutzwiller hopping factor 2δ/(1+δ) has derivative 1/(δ(1+δ)) with respect to δ. -/
theorem log_derivative_of_gutzwiller_hopping_factor (ds : ℝ) (hds : 0 < ds) :
    deriv (fun ds ↦ log (2 * ds / (1 + ds))) ds = 1 / (ds * (1 + ds)) := by
  have hder : HasDerivAt (fun ds ↦ log (2 * ds / (1 + ds))) _ ds :=
    (((hasDerivAt_id' _).const_mul 2).fun_div ((hasDerivAt_id' _).const_add 1) (by positivity)).log (by positivity)
  rw [hder.deriv]
  field_simp
  ring

end HoppingExchangeAndDopingFromA
